import Mathlib

/-!
# Arsenic surface coverage during arsine-doped silicon growth

Silicon grows from the vapour at a constant rate Rs, with arsine as dopant gas; z is the thickness grown since doping began. Arsenic reaches the surface at a constant net flux Js (atoms per area and time) and segregates there with a laterally uniform coverage N (atoms per area). The crystal takes up arsenic at the volume concentration N/ds, where ds is the incorporation length. Js, Rs and ds are independent of coverage, buried arsenic is immobile, and there is no separate desorption term. Arrival and burial then give the balance dN/dz = Js/Rs − N/ds.

Nis is the initial coverage. Ngen denotes the coverage at thickness z starting from Nis, and Ncl the coverage starting from a clean surface. Js·ds/Rs is the steady-state coverage. The theorems check explicit expressions for Ngen and Ncl, with z, Js, Rs, ds and Nis taken positive.
-/

open Real

namespace ArsenicSurfaceCoverageDuringArsineDoped

/-- The coverage Ngen = Js·ds/Rs + (Nis − Js·ds/Rs)·exp(−z/ds) satisfies the arsenic balance: its derivative with respect to the thickness z equals Js/Rs − Ngen/ds. -/
theorem general_coverage_satisfies_balance (z Js Rs ds Nis Ngen : ℝ) (hz : 0 < z) (hJs : 0 < Js) (hRs : 0 < Rs) (hds : 0 < ds)
    (hNis : 0 < Nis) (eNgen : Ngen = Js * ds / Rs + (Nis - Js * ds / Rs) * exp ((-z) / ds)) :
    deriv (fun z ↦ Js * ds / Rs + (Nis - Js * ds / Rs) * exp ((-z) / ds)) z = Js / Rs - Ngen / ds := by
  subst eNgen
  have hder : HasDerivAt (fun z ↦ Js * ds / Rs + (Nis - Js * ds / Rs) * exp ((-z) / ds)) _ z :=
    (((hasDerivAt_id' _).fun_neg.div_const ds).exp.const_mul (Nis - Js * ds / Rs)).const_add (Js * ds / Rs)
  rw [hder.deriv]
  field_simp
  ring

/-- At zero grown thickness, the general expression for the coverage equals the initial coverage Nis. -/
theorem general_coverage_at_zero_thickness_eq_initial_coverage (Js Rs ds Nis : ℝ) (hJs : 0 < Js) (hRs : 0 < Rs) (hds : 0 < ds) (hNis : 0 < Nis) :
    Js * ds / Rs + (Nis - Js * ds / Rs) * exp ((-0) / ds) = Nis := by
  norm_num

/-- With the initial coverage set to zero, the general expression for the coverage reduces to Ncl = (Js·ds/Rs)·(1 − exp(−z/ds)). -/
theorem general_coverage_reduces_to_clean_surface_coverage (z Js Rs ds Ncl : ℝ) (hz : 0 < z) (hJs : 0 < Js) (hRs : 0 < Rs) (hds : 0 < ds)
    (eNcl : Ncl = Js * ds / Rs * (1 - exp ((-z) / ds))) :
    Js * ds / Rs + (0 - Js * ds / Rs) * exp ((-z) / ds) = Ncl := by
  subst eNcl
  ring

/-- The coverage Ncl = (Js·ds/Rs)·(1 − exp(−z/ds)) of an initially clean surface satisfies the arsenic balance: its derivative with respect to the thickness z equals Js/Rs − Ncl/ds. -/
theorem clean_surface_coverage_satisfies_balance (z Js Rs ds Ncl : ℝ) (hz : 0 < z) (hJs : 0 < Js) (hRs : 0 < Rs) (hds : 0 < ds)
    (eNcl : Ncl = Js * ds / Rs * (1 - exp ((-z) / ds))) :
    deriv (fun z ↦ Js * ds / Rs * (1 - exp ((-z) / ds))) z = Js / Rs - Ncl / ds := by
  subst eNcl
  have hder : HasDerivAt (fun z ↦ Js * ds / Rs * (1 - exp ((-z) / ds))) _ z :=
    (((hasDerivAt_id' _).fun_neg.div_const ds).exp.const_sub 1).const_mul (Js * ds / Rs)
  rw [hder.deriv]
  field_simp
  ring

end ArsenicSurfaceCoverageDuringArsineDoped
